import Mathlib

/-!
# Self-trapping of a particle in a deformable crystal: energy against size

A particle in d dimensions (d = 1, 2 or 3) distorts an infinite crystal whose lattice is classical, static and fully relaxed around it. A local strain u shifts the particle's energy by X·u and costs the elastic energy Ks·u²/2 per unit d-dimensional volume; n is the particle's probability density.

A fixed trial shape is stretched by the dimensionless size factor L, with L = 1 the smallest size the lattice permits. Relative to the free particle at rest in the undistorted crystal, its energy is E(L) = T/L² − Vl/L − Vs/L^d. Here T is the kinetic energy at L = 1, and Vs and Vl are the net energy reductions at L = 1 from the short-range strain coupling and from the long-range polar coupling. The polar term is used only for d = 2 and 3.
-/

open Real

namespace SelfTrappingOfAParticleIn

/-- The coupling energy plus the elastic energy, per unit volume, equals a square term in the strain minus X²n²/(2Ks). -/
theorem strain_energy_density_complete_square (X Ks n u : ℝ) (hX : 0 < X) (hKs : 0 < Ks) (hn : 0 < n) (hu : 0 < u) :
    X * u * n + Ks * u ^ 2 / 2 = Ks * (u + X * n / Ks) ^ 2 / 2 - X ^ 2 * n ^ 2 / (2 * Ks) := by
  field_simp
  ring

/-- For short-range coupling alone in one dimension, the derivative of the energy with respect to the size factor L is (Vs·L − 2T)/L³. -/
theorem deriv_energy_short_range_one_dim (L T Vs : ℝ) (hL : 0 < L) (hT : 0 < T) (hVs : 0 < Vs) :
    deriv (fun L ↦ T / L ^ 2 - Vs / L) L = (Vs * L - 2 * T) / L ^ 3 := by
  have hder : HasDerivAt (fun L ↦ T / L ^ 2 - Vs / L) _ L :=
    ((hasDerivAt_const _ T).fun_div ((hasDerivAt_id' _).fun_pow 2) (by positivity)).fun_sub ((hasDerivAt_const _ Vs).fun_div (hasDerivAt_id' _) (by positivity))
  rw [hder.deriv]
  field_simp
  ring

/-- For short-range coupling alone in one dimension, the energy at the size factor L = 2T/Vs is −Vs²/(4T). -/
theorem energy_at_stationary_size_short_range_one_dim (T Vs : ℝ) (hT : 0 < T) (hVs : 0 < Vs) :
    T / (2 * T / Vs) ^ 2 - Vs / (2 * T / Vs) = (-Vs ^ 2) / (4 * T) := by
  field_simp
  ring

/-- For short-range coupling alone in three dimensions, the derivative of the energy with respect to the size factor L is (3Vs − 2T·L)/L⁴. -/
theorem deriv_energy_short_range_three_dim (L T Vs : ℝ) (hL : 0 < L) (hT : 0 < T) (hVs : 0 < Vs) :
    deriv (fun L ↦ T / L ^ 2 - Vs / L ^ 3) L = (3 * Vs - 2 * T * L) / L ^ 4 := by
  have hder : HasDerivAt (fun L ↦ T / L ^ 2 - Vs / L ^ 3) _ L :=
    ((hasDerivAt_const _ T).fun_div ((hasDerivAt_id' _).fun_pow 2) (by positivity)).fun_sub ((hasDerivAt_const _ Vs).fun_div ((hasDerivAt_id' _).fun_pow 3) (by positivity))
  rw [hder.deriv]
  field_simp
  ring

/-- For short-range coupling alone in three dimensions, the energy at the size factor L = 3Vs/(2T) is 4T³/(27Vs²). -/
theorem energy_at_stationary_size_short_range_three_dim (T Vs : ℝ) (hT : 0 < T) (hVs : 0 < Vs) :
    T / (3 * Vs / (2 * T)) ^ 2 - Vs / (3 * Vs / (2 * T)) ^ 3 = 4 * T ^ 3 / (27 * Vs ^ 2) := by
  field_simp
  ring

/-- For polar coupling alone in two or three dimensions, the energy at the size factor L = 2T/Vl is −Vl²/(4T). -/
theorem energy_at_stationary_size_polar (T Vl : ℝ) (hT : 0 < T) (hVl : 0 < Vl) :
    T / (2 * T / Vl) ^ 2 - Vl / (2 * T / Vl) = (-Vl ^ 2) / (4 * T) := by
  field_simp
  ring

/-- For both couplings in two dimensions, with T different from Vs, the energy expression at L = 2(T − Vs)/Vl equals −Vl²/(4(T − Vs)). -/
theorem energy_at_stationary_size_both_couplings_two_dim (T Vs Vl : ℝ) (hT : 0 < T) (hVs : 0 < Vs) (hVl : 0 < Vl)
    (hne : (2 * (T - Vs) / Vl) ^ 2 ≠ 0) (hne1 : 2 * (T - Vs) / Vl ≠ 0)
    (hne2 : 4 * (T - Vs) ≠ 0) :
    (T - Vs) / (2 * (T - Vs) / Vl) ^ 2 - Vl / (2 * (T - Vs) / Vl) = (-Vl ^ 2) / (4 * (T - Vs)) := by
  field_simp
  ring

/-- For both couplings in three dimensions, the derivative of the energy with respect to the size factor L is (Vl·L² − 2T·L + 3Vs)/L⁴. -/
theorem deriv_energy_both_couplings_three_dim (L T Vs Vl : ℝ) (hL : 0 < L) (hT : 0 < T) (hVs : 0 < Vs) (hVl : 0 < Vl) :
    deriv (fun L ↦ T / L ^ 2 - Vl / L - Vs / L ^ 3) L = (Vl * L ^ 2 - 2 * T * L + 3 * Vs) / L ^ 4 := by
  have hder : HasDerivAt (fun L ↦ T / L ^ 2 - Vl / L - Vs / L ^ 3) _ L :=
    (((hasDerivAt_const _ T).fun_div ((hasDerivAt_id' _).fun_pow 2) (by positivity)).fun_sub ((hasDerivAt_const _ Vl).fun_div (hasDerivAt_id' _) (by positivity))).fun_sub ((hasDerivAt_const _ Vs).fun_div ((hasDerivAt_id' _).fun_pow 3) (by positivity))
  rw [hder.deriv]
  field_simp
  ring

end SelfTrappingOfAParticleIn
